import Mathlib

/-!
# Photon-number and output noise of a Rydberg-atom maser with a clocked pump

Two-level Rb atoms cross a maser cavity singly, entering in the upper Rydberg level at mean rate rr; each slot of a regular clock holds an atom independently with probability p. After a Landau–Zener sweep an atom leaves a photon with probability qq = 1−exp(−x), where x = a·nb, a is the Landau–Zener exponent per photon and nb≫1 the mean photon number. The gain's logarithmic slope is sl = d(ln qq)/d(ln nb). Photons decay at rate kap into a zero-temperature reservoir, each counted with probability et. In steady state rr·qq = kap·nb. Linearised fluctuations relax at rate Γ = kap·(1−sl), driven by independent white noises from gain, counted loss and uncounted loss; the photon-number variance is their summed strength over 2Γ. The count-rate noise spectrum at angular frequency Om, relative to shot noise, is S = 1+et·kap²·(2·sl−p·qq)/(Γ²+Om²).
-/

open Real

namespace PhotonNumberAndOutputNoiseOf

/-- For x > 0, the logarithmic slope of the emission probability 1 − exp(−x) with respect to x equals x/(exp(x) − 1). -/
theorem logarithmic_slope_of_landau_zener_gain (x : ℝ) (hx : 0 < x) (hne : 1 - exp (-x) ≠ 0) (hne1 : exp x - 1 ≠ 0) :
    x * deriv (fun x ↦ 1 - exp (-x)) x / (1 - exp (-x)) = x / (exp x - 1) := by
  have hder : HasDerivAt (fun x ↦ 1 - exp (-x)) _ x :=
    (hasDerivAt_id' _).fun_neg.exp.const_sub 1
  rw [hder.deriv]
  simp only [Real.exp_add, Real.exp_sub, Real.exp_neg]
  field_simp

/-- The noise strength of random emission, rr·qq·(1 − qq), and that of random atom arrival, qq²·rr·(1 − p), add up to rr·qq·(1 − p·qq). -/
theorem gain_noise_from_emission_and_arrival (rr p qq : ℝ) (hrr : 0 < rr) (hp : 0 < p) (hqq : 0 < qq) :
    rr * qq * (1 - qq) + qq ^ 2 * rr * (1 - p) = rr * qq * (1 - p * qq) := by
  ring

/-- The sum of the gain noise kap·nb·(1 − p·qq), the counted-loss noise et·kap·nb and the uncounted-loss noise (1 − et)·kap·nb, divided by 2Γ·nb, gives the Fano factor F = (1 − p·qq/2)/(1 − sl). -/
theorem fano_factor_from_noise_strengths (kap nb p et qq sl : ℝ) (hkap : 0 < kap) (hnb : 0 < nb) (hp : 0 < p) (het : 0 < et)
    (hqq : 0 < qq) (hsl : 0 < sl) (hne : 2 * kap * (1 - sl) * nb ≠ 0) (hne1 : 1 - sl ≠ 0) :
    (kap * nb * (1 - p * qq) + et * kap * nb + (1 - et) * kap * nb) / (2 * kap * (1 - sl) * nb) = (1 - p * qq / 2) / (1 - sl) := by
  field_simp
  ring

/-- With the Fano factor F = (1 − p·qq/2)/(1 − sl), the expression 2·et·kap·Γ·(F − 1) equals et·kap²·(2·sl − p·qq), the numerator of S − 1. -/
theorem excess_noise_numerator_in_terms_of_fano_factor (kap p et qq sl : ℝ) (hkap : 0 < kap) (hp : 0 < p) (het : 0 < et) (hqq : 0 < qq)
    (hsl : 0 < sl) (hne : 1 - sl ≠ 0) :
    2 * et * kap * kap * (1 - sl) * ((1 - p * qq / 2) / (1 - sl) - 1) = et * kap ^ 2 * (2 * sl - p * qq) := by
  field_simp
  ring

/-- With the far-above-threshold values qq = 1 and sl = 0 inserted, the spectrum S equals 1 − et·p·kap²/(kap² + Om²), a Lorentzian dip below shot noise of depth et·p and half-width kap. -/
theorem spectrum_at_saturated_gain_is_lorentzian_dip (kap Om p et : ℝ) (hkap : 0 < kap) (hOm : 0 < Om) (hp : 0 < p) (het : 0 < et)
    (hne : kap ^ 2 * (1 - 0) ^ 2 + Om ^ 2 ≠ 0) :
    1 + et * kap ^ 2 * (2 * 0 - p * 1) / (kap ^ 2 * (1 - 0) ^ 2 + Om ^ 2) = 1 - et * p * kap ^ 2 / (kap ^ 2 + Om ^ 2) := by
  ring

end PhotonNumberAndOutputNoiseOf
